import Mathlib

/-!
# Charging cost and tunnel rates in a metallic single-electron transistor

A metallic island in the normal state is coupled to two leads by tunnel junctions with resistances r1 and r2. Tunnelling is sequential, the level spacing is far below kT, and the environment exchanges no energy with the electrons. The electrostatic energy of n electrons is (n − n_g)² in units of E_C = e²/2C_Σ, where n_g is the gate charge in units of e. At a conductance peak, m and m + 1 electrons have equal energy, so n_g = m + 1/2. Near the peak, x is the energy cost of going from m to m + 1 electrons at zero bias, divided by kT, and v = eV/kT is the reduced bias. The bias raises the electron energy of lead 1 by the fraction r1/(r1 + r2) of eV and lowers that of lead 2 by the rest. An electron tunnelling at cost y·kT through resistance r has the rate y/(exp(y) − 1)/r, in units of kT/e².
-/

open Real

namespace ChargingCostAndTunnelRatesIn

/-- At the gate charge m + 1/2, the electrostatic energy of m + 2 electrons exceeds that of m + 1 electrons by 2E_C. -/
theorem second_entry_at_peak_costs_two_charging_energies (m : ℝ) (hm : 0 < m) :
    (m + 2 - (m + 1 / 2)) ^ 2 - (m + 1 - (m + 1 / 2)) ^ 2 = 2 := by
  ring

/-- For x > 0, the derivatives with respect to v, at zero bias, of the rates of entry into the island through junctions 1 and 2 are equal and opposite. -/
theorem entry_rate_bias_derivatives_cancel (x r1 r2 : ℝ) (hx : 0 < x) (hr1 : 0 < r1) (hr2 : 0 < r2)
    (hne : exp (x - r1 / (r1 + r2) * 0) - 1 ≠ 0)
    (hne1 : exp (x + (1 - r1 / (r1 + r2)) * 0) - 1 ≠ 0) :
    deriv (fun v ↦ (x - r1 / (r1 + r2) * v) / (exp (x - r1 / (r1 + r2) * v) - 1) / r1) 0 = -deriv (fun v ↦ (x + (1 - r1 / (r1 + r2)) * v) / (exp (x + (1 - r1 / (r1 + r2)) * v) - 1) / r2) 0 := by
  have hder1 : HasDerivAt (fun v ↦ (x - r1 / (r1 + r2) * v) / (exp (x - r1 / (r1 + r2) * v) - 1) / r1) _ 0 :=
    ((((hasDerivAt_id' _).const_mul (r1 / (r1 + r2))).const_sub x).fun_div ((((hasDerivAt_id' _).const_mul (r1 / (r1 + r2))).const_sub x).exp.sub_const 1) (by positivity)).div_const r1
  have hder2 : HasDerivAt (fun v ↦ (x + (1 - r1 / (r1 + r2)) * v) / (exp (x + (1 - r1 / (r1 + r2)) * v) - 1) / r2) _ 0 :=
    ((((hasDerivAt_id' _).const_mul (1 - r1 / (r1 + r2))).const_add x).fun_div ((((hasDerivAt_id' _).const_mul (1 - r1 / (r1 + r2))).const_add x).exp.sub_const 1) (by positivity)).div_const r2
  rw [hder1.deriv, hder2.deriv]
  field_simp
  ring

/-- For x > 0, the derivatives with respect to v, at zero bias, of the rates of exit from the island through junctions 1 and 2 are equal and opposite. -/
theorem exit_rate_bias_derivatives_cancel (x r1 r2 : ℝ) (hx : 0 < x) (hr1 : 0 < r1) (hr2 : 0 < r2)
    (hne : exp (r1 / (r1 + r2) * 0 - x) - 1 ≠ 0)
    (hne1 : exp ((-x) - (1 - r1 / (r1 + r2)) * 0) - 1 ≠ 0) :
    deriv (fun v ↦ (r1 / (r1 + r2) * v - x) / (exp (r1 / (r1 + r2) * v - x) - 1) / r1) 0 = -deriv (fun v ↦ ((-x) - (1 - r1 / (r1 + r2)) * v) / (exp ((-x) - (1 - r1 / (r1 + r2)) * v) - 1) / r2) 0 := by
  have hder1 : HasDerivAt (fun v ↦ (r1 / (r1 + r2) * v - x) / (exp (r1 / (r1 + r2) * v - x) - 1) / r1) _ 0 :=
    ((((hasDerivAt_id' _).const_mul (r1 / (r1 + r2))).sub_const x).fun_div ((((hasDerivAt_id' _).const_mul (r1 / (r1 + r2))).sub_const x).exp.sub_const 1) (by positivity)).div_const r1
  have hder2 : HasDerivAt (fun v ↦ ((-x) - (1 - r1 / (r1 + r2)) * v) / (exp ((-x) - (1 - r1 / (r1 + r2)) * v) - 1) / r2) _ 0 :=
    ((((hasDerivAt_id' _).const_mul (1 - r1 / (r1 + r2))).const_sub (-x)).fun_div ((((hasDerivAt_id' _).const_mul (1 - r1 / (r1 + r2))).const_sub (-x)).exp.sub_const 1) (by positivity)).div_const r2
  rw [hder1.deriv, hder2.deriv]
  field_simp
  ring

end ChargingCostAndTunnelRatesIn
